import Mathlib

/-!
# Cu(I) release from a rotating copper disk at open circuit

A copper disk rotates at open circuit in a Cu(II) bath without bulk Cu(I). Flow is steady and laminar; migration and radial diffusion are neglected. At distance z from the disk and r from the axis, the radial and axial velocities are kp·r·z and −kp·z², with kp = 0.51023·ω^(3/2)·ν^(−1/2) (ω angular velocity, ν kinematic viscosity). The concentration C of either ion, with diffusivity Ds, obeys Ds·C″ = −kp·z²·C′, primes denoting d/dz.

At the surface, Cu + Cu(II) ⇌ 2 Cu(I) is at equilibrium with constant kk = [Cu(I)]²/[Cu(II)], and two Cu(I) ions leave per arriving Cu(II) ion. With cc the bulk Cu(II) concentration and la the ratio of the mass-transfer coefficient of Cu(I) to that of Cu(II), the surface Cu(I) concentration S is the positive root of S² + la·kk·S/2 − kk·cc = 0.
-/

open Real

namespace CuIReleaseFromARotating

/-- The velocities v_r = kp·r·z and v_z = −kp·z² satisfy the continuity equation (1/r)·∂(r·v_r)/∂r + ∂v_z/∂z = 0. -/
theorem near_disk_flow_satisfies_continuity (z r kp : ℝ) (hz : 0 < z) (hr : 0 < r) (hkp : 0 < kp) :
    deriv (fun r ↦ r * (kp * r * z)) r / r + deriv (fun z ↦ (-kp) * z ^ 2) z = 0 := by
  have hder1 : HasDerivAt (fun r ↦ r * (kp * r * z)) _ r :=
    (hasDerivAt_id' _).fun_mul (((hasDerivAt_id' _).const_mul kp).mul_const z)
  have hder2 : HasDerivAt (fun z ↦ (-kp) * z ^ 2) _ z :=
    ((hasDerivAt_id' _).fun_pow 2).const_mul (-kp)
  rw [hder1.deriv, hder2.deriv]
  field_simp
  ring

/-- The function g(z) = exp(−kp·z³/(3·Ds)) satisfies Ds·dg/dz = −kp·z²·g, the convection–diffusion equation for the concentration gradient above the disk. -/
theorem exponential_gradient_solves_convection_diffusion (z kp Ds : ℝ) (hz : 0 < z) (hkp : 0 < kp) (hDs : 0 < Ds) :
    Ds * deriv (fun z ↦ exp ((-kp) * z ^ 3 / (3 * Ds))) z = (-kp) * z ^ 2 * exp ((-kp) * z ^ 3 / (3 * Ds)) := by
  have hder : HasDerivAt (fun z ↦ exp ((-kp) * z ^ 3 / (3 * Ds))) _ z :=
    ((((hasDerivAt_id' _).fun_pow 3).const_mul (-kp)).div_const (3 * Ds)).exp
  rw [hder.deriv]
  field_simp
  ring

/-- At fixed kk and la, the surface Cu(I) concentration S = −la·kk/4 + √((la·kk/4)² + kk·cc) has the logarithmic slope (cc/S)·dS/dcc = (1 + η)/(2 + η) with respect to the bulk Cu(II) concentration, where η = la·kk/(2·S). -/
theorem log_slope_of_surface_cuprous_in_bulk_cupric_concentration (cc kk la S : ℝ) (hcc : 0 < cc) (hkk : 0 < kk) (hla : 0 < la) (hne : S ≠ 0)
    (hne1 : 2 + la * kk / (2 * S) ≠ 0) (hne2 : 2 * S ≠ 0)
    (eS : S = (-la) * kk / 4 + √((la * kk / 4) ^ 2 + kk * cc)) :
    deriv (fun cc ↦ (-la) * kk / 4 + √((la * kk / 4) ^ 2 + kk * cc)) cc * cc / S = (1 + la * kk / (2 * S)) / (2 + la * kk / (2 * S)) := by
  subst eS
  have hder : HasDerivAt (fun cc ↦ (-la) * kk / 4 + √((la * kk / 4) ^ 2 + kk * cc)) _ cc :=
    ((((hasDerivAt_id' _).const_mul kk).const_add ((la * kk / 4) ^ 2)).sqrt (by positivity)).const_add ((-la) * kk / 4)
  rw [hder.deriv]
  grind

end CuIReleaseFromARotating
